import Mathlib

/-!
# Loss peak and capacitive signal in scanning microwave impedance microscopy

A microscope tip, driven at angular frequency w, couples through a lossless capacitance Ct to a grounded sample: conductance G parallel to capacitance Cs. The response is linear and quasi-static; both capacitances are fixed. With C = Ct+Cs, the admittance's real part is the loss signal L = w²Ct²G/(G²+w²C²). Its imaginary part, minus the value at zero G, is the capacitive signal B = (wCt²/C)G²/(G²+w²C²). The loss peaks at G₀ = wC with height Lmax. Write x = G/G₀ (x1, x2 for two spots) and u = ln x.

The sample is a homogeneous, isotropic half-space, grounded at infinity, with current entering only through an equipotential surface disc of radius aa. In oblate spheroidal coordinates xi (zero on the disc) and eta, the distance from the axis is aa·√((1+xi²)(1−eta²)) and the depth is aa·xi·eta.
-/

open Real

namespace LossPeakAndCapacitiveSignalIn

/-- At the conductance G₀ = w(Ct+Cs), the loss signal equals wCt²/(2(Ct+Cs)), the height Lmax. -/
theorem loss_at_peak_conductance (w Ct Cs : ℝ) (hw : 0 < w) (hCt : 0 < Ct) (hCs : 0 < Cs) :
    w ^ 2 * Ct ^ 2 * (w * (Ct + Cs)) / ((w * (Ct + Cs)) ^ 2 + w ^ 2 * (Ct + Cs) ^ 2) = w * Ct ^ 2 / (2 * (Ct + Cs)) := by
  field_simp
  ring

/-- At the conductance G = xG₀ with x > 0, the loss signal satisfies L/Lmax = 2x/(1+x²), whatever the frequency and the capacitances. -/
theorem normalized_loss_signal (w Ct Cs x : ℝ) (hw : 0 < w) (hCt : 0 < Ct) (hCs : 0 < Cs) (hx : 0 < x) :
    w ^ 2 * Ct ^ 2 * (x * w * (Ct + Cs)) / ((x * w * (Ct + Cs)) ^ 2 + w ^ 2 * (Ct + Cs) ^ 2) / (w * Ct ^ 2 / (2 * (Ct + Cs))) = 2 * x / (1 + x ^ 2) := by
  field_simp
  ring

/-- For two spots with reduced conductances x1 and x2, the normalized loss L/Lmax of the second minus that of the first is 2(x2−x1)(1−x1·x2)/((1+x1²)(1+x2²)). -/
theorem loss_contrast_between_two_spots (x1 x2 : ℝ) (hx1 : 0 < x1) (hx2 : 0 < x2) :
    2 * x2 / (1 + x2 ^ 2) - 2 * x1 / (1 + x1 ^ 2) = 2 * (x2 - x1) * (1 - x1 * x2) / ((1 + x1 ^ 2) * (1 + x2 ^ 2)) := by
  field_simp
  ring

/-- At the conductance G = xG₀ with x > 0, the capacitive signal satisfies B/Lmax = 2x²/(1+x²). -/
theorem normalized_capacitive_signal (w Ct Cs x : ℝ) (hw : 0 < w) (hCt : 0 < Ct) (hCs : 0 < Cs) (hx : 0 < x) :
    w * Ct ^ 2 / (Ct + Cs) * (x * w * (Ct + Cs)) ^ 2 / ((x * w * (Ct + Cs)) ^ 2 + w ^ 2 * (Ct + Cs) ^ 2) / (w * Ct ^ 2 / (2 * (Ct + Cs))) = 2 * x ^ 2 / (1 + x ^ 2) := by
  field_simp
  ring

/-- For every x > 0, the point (L/Lmax, B/Lmax) = (2x/(1+x²), 2x²/(1+x²)) lies on the circle of radius 1 centred at (0, 1). -/
theorem normalized_signals_lie_on_circle (x : ℝ) (hx : 0 < x) :
    (2 * x / (1 + x ^ 2)) ^ 2 + (2 * x ^ 2 / (1 + x ^ 2) - 1) ^ 2 = 1 := by
  field_simp
  ring

/-- The normalized loss, written as L/Lmax = 1/cosh u, has the derivative −sinh u/cosh² u with respect to the logarithmic conductance u. -/
theorem loss_derivative_in_log_conductance (u : ℝ) :
    deriv (fun u ↦ 1 / cosh u) u = (-sinh u) / (cosh u) ^ 2 := by
  have hder : HasDerivAt (fun u ↦ 1 / cosh u) _ u :=
    (hasDerivAt_const _ 1).fun_div (hasDerivAt_id' _).cosh (by positivity)
  rw [hder.deriv]
  ring

/-- The squared scale factors h_eta² = aa²(xi²+eta²)/(1−eta²), h_azimuth² = aa²(1+xi²)(1−eta²) and h_xi² = aa²(xi²+eta²)/(1+xi²) of the oblate spheroidal coordinates satisfy h_eta²·h_azimuth²/h_xi² = (aa(1+xi²))², for positive xi and eta with eta² ≠ 1. -/
theorem spheroidal_scale_factor_ratio_squared (aa xi eta : ℝ) (haa : 0 < aa) (hxi : 0 < xi) (heta : 0 < eta) (hne : 1 - eta ^ 2 ≠ 0) :
    aa ^ 2 * (xi ^ 2 + eta ^ 2) / (1 - eta ^ 2) * (aa ^ 2 * (1 + xi ^ 2) * (1 - eta ^ 2)) / (aa ^ 2 * (xi ^ 2 + eta ^ 2) / (1 + xi ^ 2)) = (aa * (1 + xi ^ 2)) ^ 2 := by
  field_simp

/-- For xi > 0, take the potential in the sample divided by the disc voltage, 1 − (2/π) arctan xi. Its derivative with respect to xi, multiplied by 1+xi², equals the constant −2/π. -/
theorem disc_potential_weighted_derivative_is_constant (xi : ℝ) (hxi : 0 < xi) :
    (1 + xi ^ 2) * deriv (fun xi ↦ 1 - 2 * arctan xi / π) xi = (-2) / π := by
  have hder : HasDerivAt (fun xi ↦ 1 - 2 * arctan xi / π) _ xi :=
    (((hasDerivAt_id' _).arctan.const_mul 2).div_const π).const_sub 1
  rw [hder.deriv]
  field_simp

end LossPeakAndCapacitiveSignalIn
